import Mathlib

/-!
# Echo modulation depth and slow nuclear frequency near the cancellation field

A donor electron (S = 1/2) is coupled to one nucleus (I = 1/2) in a magnetic field along z. Omitting hyperfine terms that flip the electron, the rotating-frame Hamiltonian is H/ħ = Ω S_z + w I_z + a S_z I_z + b S_z I_x. Here Ω is the electron's resonance offset, w the nuclear Larmor frequency, a the secular and b the pseudosecular hyperfine coupling, all angular frequencies; w, a and b are taken positive. The squared nuclear frequencies for m_S = +1/2 and −1/2 are wa2 = (w + a/2)² + b²/4 and wb2 = (w − a/2)² + b²/4. For instantaneous pulses rotating only the electron, an unpolarised nucleus and no relaxation, the two-pulse echo has modulation depth kf = b²w²/(wa2·wb2). These expressions are taken as given. The cancellation field corresponds to w = a/2, and x = (2w − a)/b is the detuning from it.
-/

open Real

namespace EchoModulationDepthAndSlowNuclear

/-- The modulation depth kf = b²w²/(wa2·wb2) equals 1/(1 + D²), where D = (w² − (a² + b²)/4)/(bw). -/
theorem modulation_depth_eq_inv_one_add_sq (w a b wa2 wb2 kf : ℝ) (hw : 0 < w) (ha : 0 < a) (hb : 0 < b) (hne : wa2 * wb2 ≠ 0)
    (hne1 : 1 + ((w ^ 2 - (a ^ 2 + b ^ 2) / 4) / (b * w)) ^ 2 ≠ 0)
    (ewa2 : wa2 = (w + a / 2) ^ 2 + b ^ 2 / 4) (ewb2 : wb2 = (w - a / 2) ^ 2 + b ^ 2 / 4)
    (ekf : kf = b ^ 2 * w ^ 2 / (wa2 * wb2)) :
    kf = 1 / (1 + ((w ^ 2 - (a ^ 2 + b ^ 2) / 4) / (b * w)) ^ 2) := by
  subst ekf ewb2 ewa2
  field_simp
  ring

/-- At the cancellation field, w = a/2, the modulation depth equals 4a²/(4a² + b²). -/
theorem modulation_depth_at_cancellation_field (a b : ℝ) (ha : 0 < a) (hb : 0 < b)
    (hne : ((a / 2 + a / 2) ^ 2 + b ^ 2 / 4) * ((a / 2 - a / 2) ^ 2 + b ^ 2 / 4) ≠ 0) :
    b ^ 2 * (a / 2) ^ 2 / (((a / 2 + a / 2) ^ 2 + b ^ 2 / 4) * ((a / 2 - a / 2) ^ 2 + b ^ 2 / 4)) = 4 * a ^ 2 / (4 * a ^ 2 + b ^ 2) := by
  field_simp
  ring

/-- At a detuning x > 0, where the Larmor frequency is a/2 + xb/2, the square of the slower nuclear frequency (m_S = −1/2) equals b²(1 + x²)/4. -/
theorem slow_frequency_sq_in_terms_of_detuning (a b x : ℝ) (ha : 0 < a) (hb : 0 < b) (hx : 0 < x) :
    (a / 2 + x * b / 2 - a / 2) ^ 2 + b ^ 2 / 4 = b ^ 2 * (1 + x ^ 2) / 4 := by
  ring

end EchoModulationDepthAndSlowNuclear
